import Mathlib

/-!
# Full well and read noise from the signal-to-noise dip of a dual-gain pixel

A pixel switches from high to low conversion gain at a mean signal of n electrons, its high-gain full well. The voltage per electron then falls by the factor k. The premises are Poisson electron statistics, linear response, and independent readout noise of equal voltage in both modes. With r the high-gain read noise in electrons, the noise variance in electrons squared is n + r² in high gain and n + k²r² in low gain.

The symbol b denotes r²/(n + r²), the share of read noise in the high-gain variance, and P denotes n²/(n + r²), the squared high-gain signal-to-noise ratio at the switch. Solving for the pixel parameters gives n = P/(1 − b) and r² = Pb/(1 − b)². Their logarithmic derivatives with respect to b, at fixed P, carry an error in b into relative errors of n and r. Here log is the natural logarithm.
-/

open Real

namespace FullWellAndReadNoiseFrom

/-- For positive n, r and k, the ratio of low-gain to high-gain noise variance, minus one, equals the read-noise share r²/(n + r²) times k² − 1. -/
theorem noise_variance_ratio_sub_one_eq_read_noise_share_mul (n r k : ℝ) (hn : 0 < n) (hr : 0 < r) (hk : 0 < k) :
    (n + k ^ 2 * r ^ 2) / (n + r ^ 2) - 1 = r ^ 2 / (n + r ^ 2) * (k ^ 2 - 1) := by
  field_simp
  ring

/-- At fixed P > 0, and for b > 0 with b ≠ 1, the logarithm of the full-well expression P/(1 − b) has derivative 1/(1 − b) with respect to b. -/
theorem deriv_log_full_well_wrt_read_noise_share (b P : ℝ) (hb : 0 < b) (hP : 0 < P) (hne : 1 - b ≠ 0) :
    deriv (fun b ↦ log (P / (1 - b))) b = 1 / (1 - b) := by
  have hder : HasDerivAt (fun b ↦ log (P / (1 - b))) _ b :=
    ((hasDerivAt_const _ P).fun_div ((hasDerivAt_id' _).const_sub 1) hne).log (by positivity)
  rw [hder.deriv]
  field_simp
  ring

/-- At fixed P > 0, and for b > 0 with b ≠ 1, half the derivative with respect to b of the logarithm of the squared read-noise expression Pb/(1 − b)² equals (1 + b)/(2b(1 − b)). -/
theorem half_deriv_log_squared_read_noise_wrt_read_noise_share (b P : ℝ) (hb : 0 < b) (hP : 0 < P) (hne : (1 - b) ^ 2 ≠ 0) (hne1 : 2 * b * (1 - b) ≠ 0) :
    deriv (fun b ↦ log (P * b / (1 - b) ^ 2)) b / 2 = (1 + b) / (2 * b * (1 - b)) := by
  have hder : HasDerivAt (fun b ↦ log (P * b / (1 - b) ^ 2)) _ b :=
    (((hasDerivAt_id' _).const_mul P).fun_div (((hasDerivAt_id' _).const_sub 1).fun_pow 2) hne).log (by positivity)
  rw [hder.deriv]
  grind

end FullWellAndReadNoiseFrom
